import Mathlib

/-!
# Trace potential and current in a partly voided bump contact

A trace of width w and sheet resistance r feeds a steady current into a bump through a contact of length l. The position x runs along the trace from the edge where the current enters. A flat void of length a, starting at this edge, spans the width and carries no current into the bump. Beyond it the interface is bonded, and the current density into the bump is the trace potential divided by the specific contact resistance r·t², where t is the transfer length. The bump side is an equipotential at zero potential, and no trace current passes beyond x = l. In the bonded part, vb is the trace potential at x divided by the entering current, and ib is the trace current at x divided by the entering current.
-/

open Real

namespace TracePotentialAndCurrentInA

/-- For the cosh potential profile and the sinh current profile of the bonded part, the derivative of the potential with respect to position is minus the sheet resistance times the current, divided by the trace width. Both profiles are taken per unit of entering current. -/
theorem potential_gradient_obeys_ohm_law (x a l t r w ib : ℝ) (hx : 0 < x) (ha : 0 < a) (hl : 0 < l) (ht : 0 < t) (hr : 0 < r)
    (hw : 0 < w) (hne : sinh ((l - a) / t) ≠ 0) (hne1 : w * sinh ((l - a) / t) ≠ 0)
    (eib : ib = sinh ((l - x) / t) / sinh ((l - a) / t)) :
    deriv (fun x ↦ r * t * cosh ((l - x) / t) / (w * sinh ((l - a) / t))) x = (-r) * ib / w := by
  subst eib
  have hder : HasDerivAt (fun x ↦ r * t * cosh ((l - x) / t) / (w * sinh ((l - a) / t))) _ x :=
    ((((hasDerivAt_id' _).const_sub l).div_const t).cosh.const_mul (r * t)).div_const (w * sinh ((l - a) / t))
  rw [hder.deriv]
  field_simp

/-- For the same two profiles, the derivative of the trace current with respect to position is minus the trace width times the potential, divided by the specific contact resistance. -/
theorem current_gradient_obeys_charge_conservation (x a l t r w vb : ℝ) (hx : 0 < x) (ha : 0 < a) (hl : 0 < l) (ht : 0 < t) (hr : 0 < r)
    (hw : 0 < w) (hne : w * sinh ((l - a) / t) ≠ 0) (hne1 : sinh ((l - a) / t) ≠ 0)
    (evb : vb = r * t * cosh ((l - x) / t) / (w * sinh ((l - a) / t))) :
    deriv (fun x ↦ sinh ((l - x) / t) / sinh ((l - a) / t)) x = (-w) * vb / (r * t ^ 2) := by
  subst evb
  have hder : HasDerivAt (fun x ↦ sinh ((l - x) / t) / sinh ((l - a) / t)) _ x :=
    (((hasDerivAt_id' _).const_sub l).div_const t).sinh.div_const (sinh ((l - a) / t))
  rw [hder.deriv]
  field_simp

/-- The sinh current profile is zero at the far end of the contact, x = l. -/
theorem trace_current_vanishes_at_contact_end (a l t : ℝ) (ha : 0 < a) (hl : 0 < l) (ht : 0 < t) (hne : sinh ((l - a) / t) ≠ 0) :
    sinh ((l - l) / t) / sinh ((l - a) / t) = 0 := by
  norm_num

/-- At the void front, x = a, the sinh current profile gives a trace current equal to the entering current. -/
theorem trace_current_at_void_front_eq_entering_current (a l t : ℝ) (ha : 0 < a) (hl : 0 < l) (ht : 0 < t) (hne : sinh ((l - a) / t) ≠ 0) :
    sinh ((l - a) / t) / sinh ((l - a) / t) = 1 := by
  field_simp

end TracePotentialAndCurrentInA
